import Mathlib

/-!
# Shift of a wire-saw cut by thermal expansion of ingot and rollers

A multi-wire saw slices an ingot while ingot and rollers expand freely along parallel axes, each at its own uniform temperature. Axial positions are measured from the fixed point of the rollers, and crystal coordinates refer to the state at the start of the cut. The thermal strains since then are p1 for the rollers and p2 for the ingot, both taken as positive. A wire's groove starts at x. The factor t multiplies both strains, so t = 0 means no expansion and t = 1 the actual strains. The ingot is held at the rollers' fixed point or, where dd appears, at the position dd. Two neighbouring wires have grooves that start at x1 and x2, and each cuts a kerf of width kk centred on the wire. The wafer between them has the inner kerf walls as its faces.
-/

open Real

namespace ShiftOfAWireSawCut

/-- With ingot and rollers held at the same axial position, the crystal coordinate of the cut has the derivative x(p1 − p2) with respect to t at t = 0. This is the shift of the cut to first order in the strains. -/
theorem first_order_cut_shift_common_fixed_point (x p1 p2 : ℝ) (hx : 0 < x) (hp1 : 0 < p1) (hp2 : 0 < p2) (hne : 1 + 0 * p2 ≠ 0) :
    deriv (fun t ↦ x * (1 + t * p1) / (1 + t * p2)) 0 = x * (p1 - p2) := by
  have hder : HasDerivAt (fun t ↦ x * (1 + t * p1) / (1 + t * p2)) _ 0 :=
    ((((hasDerivAt_id' _).mul_const p1).const_add 1).const_mul x).fun_div (((hasDerivAt_id' _).mul_const p2).const_add 1) (by positivity)
  rw [hder.deriv]
  ring

/-- With the ingot held at dd, the crystal coordinate of the cut has the derivative x·p1 − (x − dd)·p2 with respect to t at t = 0. -/
theorem first_order_cut_shift_separate_fixed_points (x p1 p2 dd : ℝ) (hx : 0 < x) (hp1 : 0 < p1) (hp2 : 0 < p2) (hdd : 0 < dd)
    (hne : 1 + 0 * p2 ≠ 0) :
    deriv (fun t ↦ dd + (x * (1 + t * p1) - dd) / (1 + t * p2)) 0 = x * p1 - (x - dd) * p2 := by
  have hder : HasDerivAt (fun t ↦ dd + (x * (1 + t * p1) - dd) / (1 + t * p2)) _ 0 :=
    ((((((hasDerivAt_id' _).mul_const p1).const_add 1).const_mul x).sub_const dd).fun_div (((hasDerivAt_id' _).mul_const p2).const_add 1) (by positivity)).const_add dd
  rw [hder.deriv]
  ring

/-- The mean crystal coordinate of the two wafer faces is the mean groove position (x1 + x2)/2 times (1 + p1)/(1 + p2), whatever the kerf width. -/
theorem kerf_cancels_in_wafer_median_position (p1 p2 x1 x2 kk : ℝ) (hp1 : 0 < p1) (hp2 : 0 < p2) (hx1 : 0 < x1) (hx2 : 0 < x2)
    (hkk : 0 < kk) :
    ((x1 * (1 + p1) + kk / 2) / (1 + p2) + (x2 * (1 + p1) - kk / 2) / (1 + p2)) / 2 = (x1 + x2) / 2 * (1 + p1) / (1 + p2) := by
  ring

end ShiftOfAWireSawCut
